import Mathlib

/-!
# Centre-of-mass and stretch coordinates of a bonded pair of atoms

Two bonded atoms A and B, with masses mA and mB, move about their mean positions. The rigid-bond test compares their mean-square displacements along the bond direction, which points from the mean position of A to that of B. The theorems are algebraic identities for instantaneous values, without thermal averaging.

In the first theorem, a and b are the displacements of A and B along this direction, X = (mA·a + mB·b)/(mA + mB) is the centre-of-mass displacement, and q = b − a is the stretch. In the second, a, b, X and q stand for the time derivatives of these quantities, which obey the same linear relations. The total mass is mA + mB and the reduced mass is mA·mB/(mA + mB). Both theorems assume that mA, mB, a and b are positive.
-/

open Real

namespace CentreOfMassAndStretchCoordinates

/-- For positive displacements a and b along the bond, b² − a² equals the cross term 2Xq between centre-of-mass displacement and stretch, plus the squared stretch q² times (mA − mB)/(mA + mB). -/
theorem squared_displacement_difference_eq_cross_term_add_stretch_term (a b mA mB X q : ℝ) (ha : 0 < a) (hb : 0 < b) (hmA : 0 < mA) (hmB : 0 < mB)
    (eX : X = (mA * a + mB * b) / (mA + mB)) (eq : q = b - a) :
    b ^ 2 - a ^ 2 = 2 * X * q + (mA - mB) / (mA + mB) * q ^ 2 := by
  subst eq eX
  field_simp
  ring

/-- For positive velocities a and b along the bond, the pair's kinetic energy along the bond equals that of the total mass moving at the centre-of-mass velocity X plus that of the reduced mass moving at the stretch velocity q. -/
theorem kinetic_energy_splits_into_centre_of_mass_and_stretch (a b mA mB X q : ℝ) (ha : 0 < a) (hb : 0 < b) (hmA : 0 < mA) (hmB : 0 < mB)
    (eX : X = (mA * a + mB * b) / (mA + mB)) (eq : q = b - a) :
    mA * a ^ 2 / 2 + mB * b ^ 2 / 2 = (mA + mB) * X ^ 2 / 2 + mA * mB / (mA + mB) * q ^ 2 / 2 := by
  subst eq eX
  field_simp
  ring

end CentreOfMassAndStretchCoordinates
